import Mathlib

/-!
# Capillary condensation in a slit: grand potential and Kelvin width

A vapour in an inert carrier condenses in a slit of a rigid solid at temperature T. The gas is ideal, the liquid incompressible. Each phase contributes minus pressure times volume to the grand potential, each interface its constant free energy per area times its area.

Pg is the total gas pressure, Pl the liquid pressure, Vt the combined gas and liquid volume, Vl the liquid volume. At is the solid's total surface area, Asl its wetted part, Alg the liquid–gas area. The liquid–gas and solid–liquid free energies per area are g and gsl, and th is the contact angle; by Young's equation the solid–gas value is gsl + g·cos th.

The saturation ratio is s. For s < 1 and th < π/2, a deep slit fills below the Kelvin width q/log(1/s), with the length q = 2·g·Vₘ·cos th/(RT), liquid molar volume Vₘ and gas constant R.
-/

open Real

namespace CapillaryCondensationInASlitGrand

/-- With the solid–gas free energy per area given by Young's equation, the grand potential of a state with liquid minus that of the dry state equals (Pg − Pl)·Vl + g·(Alg − Asl·cos th). -/
theorem grand_potential_relative_to_dry_state (Pg Pl Vt Vl At Asl Alg g gsl th : ℝ) (hPg : 0 < Pg) (hPl : 0 < Pl) (hVt : 0 < Vt)
    (hVl : 0 < Vl) (hAt : 0 < At) (hAsl : 0 < Asl) (hAlg : 0 < Alg) (hg : 0 < g)
    (hgsl : 0 < gsl) (hth : 0 < th) :
    (-Pg) * (Vt - Vl) - Pl * Vl + g * Alg + gsl * Asl + (gsl + g * cos th) * (At - Asl) - ((-Pg) * Vt + (gsl + g * cos th) * At) = (Pg - Pl) * Vl + g * (Alg - Asl * cos th) := by
  ring

/-- At fixed q, the logarithmic derivative of the Kelvin width q/log(1/s) with respect to the saturation ratio, s·d/ds log(q/log(1/s)), equals 1/log(1/s). -/
theorem log_derivative_of_kelvin_width_in_saturation_ratio (q s : ℝ) (hq : 0 < q) (hs : 0 < s) (hne : log (1 / s) ≠ 0) :
    s * deriv (fun s ↦ log (q / log (1 / s))) s = 1 / log (1 / s) := by
  have hder : HasDerivAt (fun s ↦ log (q / log (1 / s))) _ s :=
    ((hasDerivAt_const _ q).fun_div (((hasDerivAt_const _ 1).fun_div (hasDerivAt_id' _) (by positivity)).log (by positivity)) hne).log (by positivity)
  rw [hder.deriv]
  field_simp
  ring

end CapillaryCondensationInASlitGrand
